import Mathlib

/-!
# Moisture front in a porous film with saturable traps

Water enters an initially dry porous film from its edge. Mobile water diffuses with constant diffusivity D, and its concentration is C0 at the edge and zero at a sharp front. Trap sites of density Ns, much larger than C0, each bind one water molecule irreversibly. Behind the front all traps are full, and ahead of it they are empty. The time since the start of exposure is t, and the front starts at the edge.

Two formulas for the distance from the edge to the front are considered, both based on a straight concentration profile. The depth sf = √(2·D·C0·t/Ns) counts only mobile water as driving the flux. The depth sw = √(2·D·(C0 + Ns)·t/Ns) comes from the mistaken assumption that bound water drives it too.
-/

open Real

namespace MoistureFrontInAPorousFilm

/-- The mistaken front depth sw grows at a rate that, multiplied by the trap density, equals the straight-profile flux D·(C0 + Ns)/sw of mobile and bound water together. -/
theorem mistaken_depth_satisfies_total_water_balance (t D C0 Ns sw : ℝ) (ht : 0 < t) (hD : 0 < D) (hC0 : 0 < C0) (hNs : 0 < Ns)
    (esw : sw = √(2 * D * (C0 + Ns) * t / Ns)) :
    Ns * deriv (fun t ↦ √(2 * D * (C0 + Ns) * t / Ns)) t = D * (C0 + Ns) / sw := by
  subst esw
  have hder : HasDerivAt (fun t ↦ √(2 * D * (C0 + Ns) * t / Ns)) _ t :=
    (((hasDerivAt_id' _).const_mul (2 * D * (C0 + Ns))).div_const Ns).sqrt (by positivity)
  rw [hder.deriv]
  field_simp

/-- With the mobile water concentration at the edge set to zero, the mistaken formula gives the front depth √(2·D·t). -/
theorem mistaken_depth_without_mobile_water (t D Ns : ℝ) (ht : 0 < t) (hD : 0 < D) (hNs : 0 < Ns) :
    √(2 * D * (0 + Ns) * t / Ns) = √(2 * D * t) := by
  grind

/-- The front depth sf grows at a rate that, multiplied by the trap density, equals the straight-profile flux D·C0/sf of mobile water. -/
theorem front_depth_satisfies_mobile_water_balance (t D C0 Ns sf : ℝ) (ht : 0 < t) (hD : 0 < D) (hC0 : 0 < C0) (hNs : 0 < Ns)
    (esf : sf = √(2 * D * C0 * t / Ns)) :
    Ns * deriv (fun t ↦ √(2 * D * C0 * t / Ns)) t = D * C0 / sf := by
  subst esf
  have hder : HasDerivAt (fun t ↦ √(2 * D * C0 * t / Ns)) _ t :=
    (((hasDerivAt_id' _).const_mul (2 * D * C0)).div_const Ns).sqrt (by positivity)
  rw [hder.deriv]
  field_simp

end MoistureFrontInAPorousFilm
